import Mathlib

/-!
# Precursor diffusion against a nitrogen purge

A nitrogen curtain separates a trimethylaluminium zone from a water zone. The precursor diffuses towards the water zone, against the purge. In steady state its net flux is zero.

For a uniform purge velocity, x is the distance from the trimethylaluminium edge of the curtain, u the purge speed (the gas flows towards −x) and d the diffusion coefficient of the precursor in nitrogen. The concentration relative to its value at x = 0 is exp(−u·x/d).

For laminar flow in a thin gap between a moving substrate and a fixed gas head, r is the substrate speed divided by the net mean purge speed, positive when the substrate moves against the purge. With surfaces that neither take up nor release precursor, the first correction to the decay rate of the concentration is proportional to 1 + r + 2r² at fixed mean purge speed, gap height and diffusion coefficient.
-/

open Real

namespace PrecursorDiffusionAgainstANitrogenPurge

/-- The relative concentration exp(−u·x/d) satisfies the zero-flux balance of diffusion and purge flow: d times its derivative with respect to x equals −u times the relative concentration. -/
theorem uniform_flow_profile_satisfies_zero_flux_balance (x u d : ℝ) (hx : 0 < x) (hu : 0 < u) (hd : 0 < d) :
    d * deriv (fun x ↦ exp ((-u) * x / d)) x = (-u) * exp ((-u) * x / d) := by
  have hder : HasDerivAt (fun x ↦ exp ((-u) * x / d)) _ x :=
    (((hasDerivAt_id' _).const_mul (-u)).div_const d).exp
  rw [hder.deriv]
  field_simp

/-- For a substrate moving against the purge, the factor 1 + r + 2r² in the decay-rate correction equals twice the square of r + 1/4, plus 7/8. -/
theorem flow_shape_factor_eq_completed_square (r : ℝ) (hr : 0 < r) :
    1 + r + 2 * r ^ 2 = 2 * (r + 1 / 4) ^ 2 + 7 / 8 := by
  ring

end PrecursorDiffusionAgainstANitrogenPurge
